import Mathlib

/-!
# Eliminating a closed channel from the R-matrix of a quantum dot

A particle in a quantum dot is coupled to leads through one open and one closed channel. At the interface, the real symmetric R-matrix gives the channel amplitudes of the wave function from their derivatives along the normal pointing out of the dot. Its elements are ra (open–open), rb (open–closed, equal to closed–open) and rc (closed–closed), all lengths and here taken as positive. In the closed channel the wave decays into the lead as exp(−kc·s), where s is the distance from the interface and kc > 0. The outward derivative in the open channel is set to 1, and dc is the outward derivative in the closed channel on this scale. The premise for dc is dc = −rb/(rc + 1/kc).
-/

open Real

namespace EliminatingAClosedChannelFromThe

/-- For the given dc, the closed-channel amplitude from the R-matrix, rb + rc·dc, equals −dc/kc, the amplitude of a wave that decays into the lead with outward derivative dc. -/
theorem closed_channel_amplitude_matches_decaying_wave (kc rb rc dc : ℝ) (hkc : 0 < kc) (hrb : 0 < rb) (hrc : 0 < rc)
    (edc : dc = (-rb) / (rc + 1 / kc)) :
    rb + rc * dc = (-dc) / kc := by
  subst edc
  field_simp
  ring

/-- For the given dc, the open-channel amplitude per unit outward derivative in that channel is ra − rb²/(rc + 1/kc), the R-matrix element reduced to the open channel. -/
theorem open_channel_amplitude_eq_reduced_r_matrix (kc ra rb rc dc : ℝ) (hkc : 0 < kc) (hra : 0 < ra) (hrb : 0 < rb) (hrc : 0 < rc)
    (edc : dc = (-rb) / (rc + 1 / kc)) :
    ra + rb * dc = ra - rb ^ 2 / (rc + 1 / kc) := by
  subst edc
  ring

end EliminatingAClosedChannelFromThe
